import Mathlib

/-!
# Precharging a node through a memory string

In a vertical memory string, the cell with the highest threshold voltage, an n-channel transistor, charges the node at its source from a high bit line. The other cells count as ideal connections, and leakage, charge stored in the cell and reverse current are neglected. Gate voltage, threshold voltage, gain and capacitance are constant.

The deficit u is the gate voltage minus the threshold voltage minus the node voltage, and u0 is its value at time t = 0. Cs is the capacitance of the node. b is the gain of the cell: mobility times gate capacitance per area times channel width over channel length. p is the subthreshold ideality factor times k_B·T/q, with q the elementary charge. The charging current is b·u²/2 for u ≥ 2p and 2·b·p²·exp((u − 2p)/p) for u < 2p.
-/

open Real

namespace PrechargingANodeThroughAMemory

/-- The derivative of the subthreshold current expression 2·b·p²·exp((u − 2p)/p) with respect to the deficit u is 2·b·p·exp((u − 2p)/p). -/
theorem deriv_subthreshold_current_wrt_deficit (b p u : ℝ) (hb : 0 < b) (hp : 0 < p) (hu : 0 < u) :
    deriv (fun u ↦ 2 * b * p ^ 2 * exp ((u - 2 * p) / p)) u = b * 2 * p * exp ((u - 2 * p) / p) := by
  have hder : HasDerivAt (fun u ↦ 2 * b * p ^ 2 * exp ((u - 2 * p) / p)) _ u :=
    (((hasDerivAt_id' _).sub_const (2 * p)).div_const p).exp.const_mul (2 * b * p ^ 2)
  rw [hder.deriv]
  field_simp

/-- The deficit u0/(1 + b·u0·t/(2·Cs)) has a time derivative equal to −b/(2·Cs) times its own square. -/
theorem deficit_satisfies_square_law_rate_equation (u0 b Cs t : ℝ) (hu0 : 0 < u0) (hb : 0 < b) (hCs : 0 < Cs) (ht : 0 < t) :
    deriv (fun t ↦ u0 / (1 + b * u0 * t / (2 * Cs))) t = (-b) / (2 * Cs) * (u0 / (1 + b * u0 * t / (2 * Cs))) ^ 2 := by
  have hder : HasDerivAt (fun t ↦ u0 / (1 + b * u0 * t / (2 * Cs))) _ t :=
    (hasDerivAt_const _ u0).fun_div ((((hasDerivAt_id' _).const_mul (b * u0)).div_const (2 * Cs)).const_add 1) (by positivity)
  rw [hder.deriv]
  field_simp
  ring

/-- At a fixed time t, the derivative of the deficit u0/(1 + b·u0·t/(2·Cs)) with respect to the initial deficit u0 is 1/(1 + b·u0·t/(2·Cs))². -/
theorem deriv_square_law_deficit_wrt_initial_deficit (u0 b Cs t : ℝ) (hu0 : 0 < u0) (hb : 0 < b) (hCs : 0 < Cs) (ht : 0 < t) :
    deriv (fun u0 ↦ u0 / (1 + b * u0 * t / (2 * Cs))) u0 = 1 / (1 + b * u0 * t / (2 * Cs)) ^ 2 := by
  have hder : HasDerivAt (fun u0 ↦ u0 / (1 + b * u0 * t / (2 * Cs))) _ u0 :=
    (hasDerivAt_id' _).fun_div (((((hasDerivAt_id' _).const_mul b).mul_const t).div_const (2 * Cs)).const_add 1) (by positivity)
  rw [hder.deriv]
  ring

end PrechargingANodeThroughAMemory
